import Mathlib

/-!
# Break-even height of a barrierless via prefill and its sensitivity to the inputs

Two straight vias have equal height and cross section. In one, copper stands on a barrier of thickness ts. In the other, copper stands on a metal prefill, with no barrier. The resistivities of copper, barrier and prefill are pc, pb and pm. The premises are steady current, Ohm's law in flat uniform layers, equipotential end faces, no interface resistance, pb > pc and pm > pc. The prefilled via then has the lower resistance exactly when the prefill height is below the break-even height hst = ts·(pb − pc)/(pm − pc).

The theorems take this formula as given, with positive ts and resistivities and nonzero denominators. The expression deriv (fun x ↦ …) x is the partial derivative ∂hst/∂x, and the sensitivity to the input x is (x/hst)·∂hst/∂x. The symbol lam is a positive scale factor.
-/

open Real

namespace BreakEvenHeightOfABarrierless

/-- The break-even height minus the barrier thickness equals ts·(pb − pm)/(pm − pc). -/
theorem break_even_height_minus_barrier_thickness (pc pb pm ts hst : ℝ) (hpc : 0 < pc) (hpb : 0 < pb) (hpm : 0 < pm) (hts : 0 < ts)
    (hne : pm - pc ≠ 0) (ehst : hst = ts * (pb - pc) / (pm - pc)) :
    hst - ts = ts * (pb - pm) / (pm - pc) := by
  subst ehst
  field_simp
  ring

/-- The sensitivity of the break-even height to the barrier thickness is 1. -/
theorem sensitivity_to_barrier_thickness_eq_one (pc pb pm ts hst : ℝ) (hpc : 0 < pc) (hpb : 0 < pb) (hpm : 0 < pm) (hts : 0 < ts)
    (hne : pm - pc ≠ 0) (hne1 : hst ≠ 0) (ehst : hst = ts * (pb - pc) / (pm - pc)) :
    ts * deriv (fun ts ↦ ts * (pb - pc) / (pm - pc)) ts / hst = 1 := by
  subst ehst
  have hder : HasDerivAt (fun ts ↦ ts * (pb - pc) / (pm - pc)) _ ts :=
    ((hasDerivAt_id' _).mul_const (pb - pc)).div_const (pm - pc)
  rw [hder.deriv]
  grind

/-- The sensitivity of the break-even height to the barrier resistivity is pb/(pb − pc). -/
theorem sensitivity_to_barrier_resistivity (pc pb pm ts hst : ℝ) (hpc : 0 < pc) (hpb : 0 < pb) (hpm : 0 < pm) (hts : 0 < ts)
    (hne : pm - pc ≠ 0) (hne1 : hst ≠ 0) (hne2 : pb - pc ≠ 0)
    (ehst : hst = ts * (pb - pc) / (pm - pc)) :
    pb * deriv (fun pb ↦ ts * (pb - pc) / (pm - pc)) pb / hst = pb / (pb - pc) := by
  subst ehst
  have hder : HasDerivAt (fun pb ↦ ts * (pb - pc) / (pm - pc)) _ pb :=
    (((hasDerivAt_id' _).sub_const pc).const_mul ts).div_const (pm - pc)
  rw [hder.deriv]
  field_simp

/-- The sensitivity of the break-even height to the prefill resistivity is −pm/(pm − pc). -/
theorem sensitivity_to_prefill_resistivity (pc pb pm ts hst : ℝ) (hpc : 0 < pc) (hpb : 0 < pb) (hpm : 0 < pm) (hts : 0 < ts)
    (hne : pm - pc ≠ 0) (hne1 : hst ≠ 0) (ehst : hst = ts * (pb - pc) / (pm - pc)) :
    pm * deriv (fun pm ↦ ts * (pb - pc) / (pm - pc)) pm / hst = (-pm) / (pm - pc) := by
  subst ehst
  have hder : HasDerivAt (fun pm ↦ ts * (pb - pc) / (pm - pc)) _ pm :=
    (hasDerivAt_const _ (ts * (pb - pc))).fun_div ((hasDerivAt_id' _).sub_const pc) hne
  rw [hder.deriv]
  grind

/-- The sensitivity of the break-even height to the copper resistivity is the sum of −pc/(pb − pc) and pc/(pm − pc). -/
theorem sensitivity_to_copper_resistivity_as_two_terms (pc pb pm ts hst : ℝ) (hpc : 0 < pc) (hpb : 0 < pb) (hpm : 0 < pm) (hts : 0 < ts)
    (hne : pm - pc ≠ 0) (hne1 : hst ≠ 0) (hne2 : pb - pc ≠ 0)
    (ehst : hst = ts * (pb - pc) / (pm - pc)) :
    pc * deriv (fun pc ↦ ts * (pb - pc) / (pm - pc)) pc / hst = (-pc) / (pb - pc) + pc / (pm - pc) := by
  subst ehst
  have hder : HasDerivAt (fun pc ↦ ts * (pb - pc) / (pm - pc)) _ pc :=
    (((hasDerivAt_id' _).const_sub pb).const_mul ts).fun_div ((hasDerivAt_id' _).const_sub pm) hne
  rw [hder.deriv]
  field_simp
  ring

/-- The sensitivity of the break-even height to the copper resistivity equals pc·(pb − pm)/((pb − pc)·(pm − pc)). -/
theorem sensitivity_to_copper_resistivity_as_one_fraction (pc pb pm ts hst : ℝ) (hpc : 0 < pc) (hpb : 0 < pb) (hpm : 0 < pm) (hts : 0 < ts)
    (hne : pm - pc ≠ 0) (hne1 : hst ≠ 0) (hne2 : (pb - pc) * (pm - pc) ≠ 0)
    (ehst : hst = ts * (pb - pc) / (pm - pc)) :
    pc * deriv (fun pc ↦ ts * (pb - pc) / (pm - pc)) pc / hst = pc * (pb - pm) / ((pb - pc) * (pm - pc)) := by
  subst ehst
  have hder : HasDerivAt (fun pc ↦ ts * (pb - pc) / (pm - pc)) _ pc :=
    (((hasDerivAt_id' _).const_sub pb).const_mul ts).fun_div ((hasDerivAt_id' _).const_sub pm) hne
  rw [hder.deriv]
  field_simp
  ring

/-- The partial derivatives of the break-even height with respect to the three resistivities, each multiplied by its resistivity, add to zero: pb·∂hst/∂pb + pc·∂hst/∂pc = −pm·∂hst/∂pm. -/
theorem resistivity_weighted_derivatives_sum_to_zero (pc pb pm ts : ℝ) (hpc : 0 < pc) (hpb : 0 < pb) (hpm : 0 < pm) (hts : 0 < ts)
    (hne : pm - pc ≠ 0) :
    pb * deriv (fun pb ↦ ts * (pb - pc) / (pm - pc)) pb + pc * deriv (fun pc ↦ ts * (pb - pc) / (pm - pc)) pc = (-pm) * deriv (fun pm ↦ ts * (pb - pc) / (pm - pc)) pm := by
  have hder1 : HasDerivAt (fun pb ↦ ts * (pb - pc) / (pm - pc)) _ pb :=
    (((hasDerivAt_id' _).sub_const pc).const_mul ts).div_const (pm - pc)
  have hder2 : HasDerivAt (fun pc ↦ ts * (pb - pc) / (pm - pc)) _ pc :=
    (((hasDerivAt_id' _).const_sub pb).const_mul ts).fun_div ((hasDerivAt_id' _).const_sub pm) hne
  have hder3 : HasDerivAt (fun pm ↦ ts * (pb - pc) / (pm - pc)) _ pm :=
    (hasDerivAt_const _ (ts * (pb - pc))).fun_div ((hasDerivAt_id' _).sub_const pc) hne
  rw [hder1.deriv, hder2.deriv, hder3.deriv]
  field_simp
  ring

/-- Multiplying all three resistivities by the same positive factor lam leaves the break-even height unchanged. -/
theorem break_even_height_invariant_under_resistivity_scaling (pc pb pm ts lam hst : ℝ) (hpc : 0 < pc) (hpb : 0 < pb) (hpm : 0 < pm) (hts : 0 < ts)
    (hlam : 0 < lam) (hne : pm - pc ≠ 0) (hne1 : lam * pm - lam * pc ≠ 0)
    (ehst : hst = ts * (pb - pc) / (pm - pc)) :
    ts * (lam * pb - lam * pc) / (lam * pm - lam * pc) = hst := by
  subst ehst
  field_simp

end BreakEvenHeightOfABarrierless
